import Mathlib

/-!
# Quantum defects of Wannier–Mott excitons from band nonparabolicity

An electron and a hole with relative wave vector k and reduced mass μ have the kinetic energy (ħ²k²/2μ)(1 − βk²) and attract each other through a screened Coulomb potential. The k⁴ term is treated to first order in β. It shifts the hydrogen-like levels by an amount proportional to the mean value of (ka)⁴ in the unperturbed state, where a is the exciton Bohr radius. With the electron–hole distance ρ in units of a, the unperturbed mean values are ⟨1/ρ⟩ = 1/n² and ⟨1/ρ²⟩ = 2/((2l+1)n³). The resulting quantum defect is (β/a²)[4/(2l+1) − 3/(2n)]. Here n is the principal and l the orbital quantum number; in the theorems they are positive real numbers.
-/

open Real

namespace QuantumDefectsOfWannierMottExcitons

/-- With the mean values of 1/ρ and 1/ρ² inserted, the expression 4⟨1/ρ²⟩ − (4/n²)⟨1/ρ⟩ + 1/n⁴ for the mean value of (ka)⁴ equals [8n/(2l+1) − 3]/n⁴. -/
theorem mean_fourth_power_of_wave_vector_combined (n l : ℝ) (hn : 0 < n) (hl : 0 < l) :
    4 * 2 / ((2 * l + 1) * n ^ 3) - 4 / n ^ 4 + 1 / n ^ 4 = (8 * n / (2 * l + 1) - 3) / n ^ 4 := by
  field_simp
  ring

/-- At n = l + 1, the lowest level for a given l, the quantum defect divided by β/a² equals (2l+5)/(2(2l+1)(l+1)). -/
theorem quantum_defect_factor_at_lowest_level (l : ℝ) (hl : 0 < l) :
    4 / (2 * l + 1) - 3 / (2 * (l + 1)) = (2 * l + 5) / (2 * (2 * l + 1) * (l + 1)) := by
  field_simp
  ring

end QuantumDefectsOfWannierMottExcitons
